import Mathlib

/-!
# Counted edge rate of avalanche cells on a shared OR line

A macropixel has n avalanche cells on one OR line. The cells fire as independent stationary Poisson processes, each at a rate v proportional to the light level; dark counts and cell dead time are set to zero. The line is high whenever a firing has occurred within the last pulse width u, and an ideal counter registers every rising edge. The merged firings have rate n·v, and a firing makes a rising edge when the preceding interval of length u is empty, which has probability exp(−n·v·u). The mean edge rate is therefore m = n·v·exp(−n·v·u), and the product n·v·u is called the load. The theorems take this expression for m as given and treat n, v and u as positive real numbers. The logarithmic sensitivity of m to a variable y is y·∂(ln m)/∂y, with the other variables held fixed.
-/

open Real

namespace CountedEdgeRateOfAvalancheCells

/-- The logarithmic sensitivity of the edge rate to the firing rate per cell v is one minus the load, 1 − n·v·u. -/
theorem log_sensitivity_to_firing_rate_eq_one_sub_load (u n v : ℝ) (hu : 0 < u) (hn : 0 < n) (hv : 0 < v) :
    v * deriv (fun v ↦ log (n * v * exp ((-n) * v * u))) v = 1 - n * v * u := by
  have hder : HasDerivAt (fun v ↦ log (n * v * exp ((-n) * v * u))) _ v :=
    (((hasDerivAt_id' _).const_mul n).fun_mul (((hasDerivAt_id' _).const_mul (-n)).mul_const u).exp).log (by positivity)
  rw [hder.deriv]
  field_simp
  ring

/-- The logarithmic sensitivity of the edge rate to the number of cells n, treated as a continuous variable, is one minus the load, 1 − n·v·u. -/
theorem log_sensitivity_to_cell_number_eq_one_sub_load (u n v : ℝ) (hu : 0 < u) (hn : 0 < n) (hv : 0 < v) :
    n * deriv (fun n ↦ log (n * v * exp ((-n) * v * u))) n = 1 - n * v * u := by
  have hder : HasDerivAt (fun n ↦ log (n * v * exp ((-n) * v * u))) _ n :=
    (((hasDerivAt_id' _).mul_const v).fun_mul (((hasDerivAt_id' _).fun_neg.mul_const v).mul_const u).exp).log (by positivity)
  rw [hder.deriv]
  field_simp
  ring

/-- The logarithmic sensitivity of the edge rate to the pulse width u is minus the load, −n·v·u. -/
theorem log_sensitivity_to_pulse_width_eq_neg_load (u n v : ℝ) (hu : 0 < u) (hn : 0 < n) (hv : 0 < v) :
    u * deriv (fun u ↦ log (n * v * exp ((-n) * v * u))) u = (-n) * v * u := by
  have hder : HasDerivAt (fun u ↦ log (n * v * exp ((-n) * v * u))) _ u :=
    (((hasDerivAt_id' _).const_mul ((-n) * v)).exp.const_mul (n * v)).log (by positivity)
  rw [hder.deriv]
  field_simp

/-- The derivative of the edge rate with respect to the firing rate per cell v vanishes at v = 1/(n·u), where the load equals one. -/
theorem edge_rate_stationary_at_unit_load (u n : ℝ) (hu : 0 < u) (hn : 0 < n) :
    deriv (fun v ↦ n * v * exp ((-n) * v * u)) (1 / (n * u)) = 0 := by
  have hder : HasDerivAt (fun v ↦ n * v * exp ((-n) * v * u)) _ (1 / (n * u)) :=
    ((hasDerivAt_id' _).const_mul n).fun_mul (((hasDerivAt_id' _).const_mul (-n)).mul_const u).exp
  rw [hder.deriv]
  field_simp
  ring

end CountedEdgeRateOfAvalancheCells
